import Mathlib

/-!
# Air pressure and cosmic-ray neutron flux as functions of height

The atmosphere is a flat, isothermal ideal gas at rest under constant gravity. In the first theorem, z is the height above sea level, ps the sea-level pressure, ms the molecular mass, gs the gravitational acceleration and ts the thermal energy k_B·T. The pressure is p(z) = ps·exp(−ms·gs·z/ts), and the density is (ms/ts)·p(z).

The neutron flux in a fixed energy band is assumed to be proportional to exp(−X/Ly), where the atmospheric depth X is the mass of air per area overhead and Ly is the constant attenuation length, also a mass per area. In the second theorem, y is the height above sea level, Hy the scale height ts/(ms·gs) and Xy the depth at sea level. The ratio G of the flux at height y to the sea-level flux then has ln G = (Xy/Ly)·(1 − exp(−y/Hy)). All variables are positive.
-/

open Real

namespace AirPressureAndCosmicRayNeutron

/-- The derivative of the barometric pressure p(z) = ps·exp(−ms·gs·z/ts) with respect to the height z equals −gs times the ideal-gas density (ms/ts)·p(z). -/
theorem barometric_pressure_satisfies_hydrostatic_balance (z ps ms gs ts : ℝ) (hz : 0 < z) (hps : 0 < ps) (hms : 0 < ms) (hgs : 0 < gs)
    (hts : 0 < ts) :
    deriv (fun z ↦ ps * exp ((-ms) * gs * z / ts)) z = (-gs) * (ms / ts) * ps * exp ((-ms) * gs * z / ts) := by
  have hder : HasDerivAt (fun z ↦ ps * exp ((-ms) * gs * z / ts)) _ z :=
    (((hasDerivAt_id' _).const_mul ((-ms) * gs)).div_const ts).exp.const_mul ps
  rw [hder.deriv]
  ring

/-- The derivative of the logarithm of the neutron flux ratio, ln G = (Xy/Ly)·(1 − exp(−y/Hy)), with respect to the height y equals (Xy/(Ly·Hy))·exp(−y/Hy). -/
theorem height_derivative_of_log_flux_ratio (y Hy Xy Ly : ℝ) (hy : 0 < y) (hHy : 0 < Hy) (hXy : 0 < Xy) (hLy : 0 < Ly) :
    deriv (fun y ↦ Xy / Ly * (1 - exp ((-y) / Hy))) y = Xy / (Ly * Hy) * exp ((-y) / Hy) := by
  have hder : HasDerivAt (fun y ↦ Xy / Ly * (1 - exp ((-y) / Hy))) _ y :=
    (((hasDerivAt_id' _).fun_neg.div_const Hy).exp.const_sub 1).const_mul (Xy / Ly)
  rw [hder.deriv]
  ring

end AirPressureAndCosmicRayNeutron
